import Mathlib

/-!
# Parabolic growth of silicide layers

A flat silicide layer of fixed area grows on silicon. Only the metal moves through it, with a flux that is uniform across the layer, and the metal's chemical potential at each interface is constant. A parabolic constant K is defined by (thickness)² = K · time.

Vf is the volume per silicide formula unit, a the number of metal atoms in that unit, and VM the volume per atom in the pure metal. Lam is the metal flux (atoms per area and time) times the silicide thickness.

The first theorem concerns growth between pure metal and silicon. The second concerns NiSi growing between Ni₂Si and silicon from zero thickness at time zero, where each nickel atom that crosses the layer accounts for two formula units of NiSi; tt is the time.
-/

open Real

namespace ParabolicGrowthOfSilicideLayers

/-- The parabolic constant referred to silicide thickness, 2·Vf·Lam/a, divided by the one referred to the thickness of the metal contained in the silicide, 2·VM·Lam/r, equals r². Here r = Vf/(a·VM) is the ratio of silicide thickness to metal thickness. -/
theorem silicide_to_metal_parabolic_constant_ratio (a Vf VM Lam : ℝ) (ha : 0 < a) (hVf : 0 < Vf) (hVM : 0 < VM) (hLam : 0 < Lam) :
    2 * Vf * Lam / a / (2 * VM * Lam / (Vf / (a * VM))) = (Vf / (a * VM)) ^ 2 := by
  field_simp

/-- If the NiSi thickness at time tt is √(4·Vf·Lam·tt), its growth rate at any positive time is 2·Vf·Lam divided by that thickness. -/
theorem nisi_growth_rate_from_parabolic_law (Vf Lam tt : ℝ) (hVf : 0 < Vf) (hLam : 0 < Lam) (htt : 0 < tt) :
    deriv (fun tt ↦ √(4 * Vf * Lam * tt)) tt = 2 * Vf * Lam / √(4 * Vf * Lam * tt) := by
  have hder : HasDerivAt (fun tt ↦ √(4 * Vf * Lam * tt)) _ tt :=
    ((hasDerivAt_id' _).const_mul (4 * Vf * Lam)).sqrt (by positivity)
  rw [hder.deriv]
  ring

end ParabolicGrowthOfSilicideLayers
